import Mathlib

/-!
# Heat flow into the anchor of a leaky suspended heater

A heated bridge of length L is suspended between two anchors held at ambient temperature. In the steady state, the total heater power P is released evenly along the bridge. Heat flows along the bridge to the anchors and also leaks through the sides, in proportion to the local temperature rise above ambient. The temperature is uniform over each cross-section. K0 is the sum over all layers of thermal conductivity times cross-sectional area, and q is the inverse decay length, so the side leakage per unit length and per kelvin is K0·q². The number v0 = q·L/2 is half the bridge length divided by the decay length. With x measured from the centre, the temperature rise is P/(K0·q²·L)·(1 − cosh(q·x)/cosh(q·L/2)).
-/

open Real

namespace HeatFlowIntoTheAnchorOf

/-- With the ambient temperature set to 1, the temperature profile takes the ambient value at the right anchor, x = L/2. -/
theorem temperature_at_right_anchor_eq_ambient (L K0 q P : ℝ) (hL : 0 < L) (hK0 : 0 < K0) (hq : 0 < q) (hP : 0 < P) :
    1 + P / (K0 * q ^ 2 * L) * (1 - cosh (q * (L / 2)) / cosh (q * L / 2)) = 1 := by
  field_simp
  ring

/-- For the given temperature profile, the conductive heat flow into the right anchor, −K0 times the derivative of the temperature rise with respect to x at x = L/2, equals P·tanh(v0)/(2·v0). -/
theorem heat_flow_into_right_anchor (L K0 q P v0 : ℝ) (hL : 0 < L) (hK0 : 0 < K0) (hq : 0 < q) (hP : 0 < P)
    (ev0 : v0 = q * L / 2) :
    (-K0) * deriv (fun x ↦ P / (K0 * q ^ 2 * L) * (1 - cosh (q * x) / cosh (q * L / 2))) (L / 2) = P * tanh v0 / (2 * v0) := by
  subst ev0
  have hder : HasDerivAt (fun x ↦ P / (K0 * q ^ 2 * L) * (1 - cosh (q * x) / cosh (q * L / 2))) _ (L / 2) :=
    ((((hasDerivAt_id' _).const_mul q).cosh.div_const (cosh (q * L / 2))).const_sub 1).const_mul (P / (K0 * q ^ 2 * L))
  rw [hder.deriv]
  rw [Real.tanh_eq_sinh_div_cosh]
  field_simp

end HeatFlowIntoTheAnchorOf
